import Mathlib

/-!
# Residual moisture behind a metal getter that releases hydrogen

A metal dries moist nitrogen by M + H₂O → MO + H₂, with no other reaction. The gases are ideal, and M and MO are pure solids that absorb neither gas. Temperature and total pressure are constant, equilibrium is reached, and metal remains throughout.

k is the equilibrium ratio p(H₂O)/p(H₂), equal to exp(ΔG°/RT). wf and hf are the feed partial pressures of water and hydrogen, both taken positive, and s is their sum. One hydrogen molecule replaces each water molecule consumed, so this sum is conserved. Oxide-free metal oxidises when wf > k·hf. The water pressure then falls, and the hydrogen pressure rises, by (wf − k·hf)/(1 + k). pf is the residual water pressure at the outlet, given by the residual-moisture formula k·(wf + hf)/(1 + k).
-/

open Real

namespace ResidualMoistureBehindAMetalGetter

/-- If the water pressure falls and the hydrogen pressure rises by (wf − k·hf)/(1 + k), the ratio of water to hydrogen is k, provided the resulting hydrogen pressure is nonzero. -/
theorem outlet_water_to_hydrogen_ratio_eq_equilibrium_ratio (k hf wf : ℝ) (hk : 0 < k) (hhf : 0 < hf) (hwf : 0 < wf)
    (hne : hf + (wf - k * hf) / (1 + k) ≠ 0) :
    (wf - (wf - k * hf) / (1 + k)) / (hf + (wf - k * hf) / (1 + k)) = k := by
  grind

/-- The feed water pressure minus the drop (wf − k·hf)/(1 + k) equals the residual water pressure pf = k·(wf + hf)/(1 + k). -/
theorem feed_water_minus_consumed_water_eq_residual (k hf wf pf : ℝ) (hk : 0 < k) (hhf : 0 < hf) (hwf : 0 < wf)
    (epf : pf = k * (wf + hf) / (1 + k)) :
    wf - (wf - k * hf) / (1 + k) = pf := by
  subst epf
  field_simp
  ring

/-- At fixed k and feed hydrogen pressure, the derivative of the residual-moisture formula with respect to the feed water pressure is k/(1 + k). -/
theorem residual_moisture_deriv_feed_water (k hf wf : ℝ) (hk : 0 < k) (hhf : 0 < hf) (hwf : 0 < wf) :
    deriv (fun wf ↦ k * (wf + hf) / (1 + k)) wf = k / (1 + k) := by
  have hder : HasDerivAt (fun wf ↦ k * (wf + hf) / (1 + k)) _ wf :=
    (((hasDerivAt_id' _).add_const hf).const_mul k).div_const (1 + k)
  rw [hder.deriv]
  ring

/-- At fixed k and feed water pressure, the derivative of the residual-moisture formula with respect to the feed hydrogen pressure is k/(1 + k). -/
theorem residual_moisture_deriv_feed_hydrogen (k hf wf : ℝ) (hk : 0 < k) (hhf : 0 < hf) (hwf : 0 < wf) :
    deriv (fun hf ↦ k * (wf + hf) / (1 + k)) hf = k / (1 + k) := by
  have hder : HasDerivAt (fun hf ↦ k * (wf + hf) / (1 + k)) _ hf :=
    (((hasDerivAt_id' _).const_add wf).const_mul k).div_const (1 + k)
  rw [hder.deriv]
  ring

/-- At the oxidation threshold, where the feed water pressure is k·hf, the residual-moisture formula returns that same pressure. -/
theorem residual_eq_feed_water_at_oxidation_threshold (k hf : ℝ) (hk : 0 < k) (hhf : 0 < hf) :
    k * (k * hf + hf) / (1 + k) = k * hf := by
  field_simp
  ring

/-- Applied with the same k to the outlet gas of a first bed, with water at k·s/(1 + k) and hydrogen at s/(1 + k), the residual-moisture formula returns the unchanged water pressure k·s/(1 + k). -/
theorem second_bed_leaves_residual_moisture_unchanged (k s : ℝ) (hk : 0 < k) (hs : 0 < s) :
    k * (k * s / (1 + k) + s / (1 + k)) / (1 + k) = k * s / (1 + k) := by
  field_simp
  ring

/-- Applied with the same k to a second feed with water at k·s/(1 + k) and all hydrogen removed, the residual-moisture formula gives (k/(1 + k))²·s. -/
theorem second_bed_residual_after_hydrogen_removal (k s : ℝ) (hk : 0 < k) (hs : 0 < s) :
    k * (k * s / (1 + k) + 0) / (1 + k) = (k / (1 + k)) ^ 2 * s := by
  ring

end ResidualMoistureBehindAMetalGetter
